import Mathlib

/-!
# Axial profile of an ammonium chloride deposit in a cooling exhaust tube

A steady ideal-gas flow of NH₃, HCl and carrier at constant pressure cools along a tube with constant gradient G, depositing NH₄Cl at distances z beyond the dew point T_d. H is the constant sublimation enthalpy, R the gas constant. With molar flows A (NH₃), sB (HCl) and N (total), sE = A−sB and sM = N−2·sB stay constant. Further, sL = R·T_d²/(H·G), u = z/sL, b = H/(R·T_d), ep = 1/b and lam = ln(Q₀/Q), where Q ∝ A·sB/N² is the reaction quotient and Q₀ its entering value. For local equilibrium and excess ammonia, the remaining HCl fraction is exp(−u/(1−u/b)). With finite wall transfer, excess ammonia and large b, the equilibrium fraction is exp(−z/sL), and the transfer length is sl = V/(π·Sh·D), with constant volumetric flow V, Sherwood number Sh and diffusivity D.
-/

open Real

namespace AxialProfileOfAnAmmoniumChloride

/-- For positive sB, sE and sM, with A = sE + sB and N = sM + 2·sB, the derivative of ln(A·sB/N²) with respect to the HCl flow sB is (1 + sB/A − 4·sB/N)/sB. -/
theorem deriv_log_reaction_quotient_wrt_hcl_flow (sB sE sM : ℝ) (hsB : 0 < sB) (hsE : 0 < sE) (hsM : 0 < sM) :
    deriv (fun sB ↦ log ((sE + sB) * sB / (sM + 2 * sB) ^ 2)) sB = (1 + sB / (sE + sB) - 4 * sB / (sM + 2 * sB)) / sB := by
  have hder : HasDerivAt (fun sB ↦ log ((sE + sB) * sB / (sM + 2 * sB) ^ 2)) _ sB :=
    ((((hasDerivAt_id' _).const_add sE).fun_mul (hasDerivAt_id' _)).fun_div ((((hasDerivAt_id' _).const_mul 2).const_add sM).fun_pow 2) (by positivity)).log (by positivity)
  rw [hder.deriv]
  field_simp
  ring

/-- The negative derivative with respect to u of the remaining HCl fraction exp(−u/(1 − u/b)), which is the scaled deposition rate, equals that fraction divided by (1 − u/b)². -/
theorem neg_deriv_hcl_fraction_in_ammonia_excess (u b : ℝ) (hu : 0 < u) (hb : 0 < b) (hne : 1 - u / b ≠ 0) (hne1 : (1 - u / b) ^ 2 ≠ 0) :
    -deriv (fun u ↦ exp ((-u) / (1 - u / b))) u = exp ((-u) / (1 - u / b)) / (1 - u / b) ^ 2 := by
  have hder : HasDerivAt (fun u ↦ exp ((-u) / (1 - u / b))) _ u :=
    ((hasDerivAt_id' _).fun_neg.fun_div (((hasDerivAt_id' _).div_const b).const_sub 1) hne).exp
  rw [hder.deriv]
  ring

/-- At fixed u > 0, the derivative of the remaining HCl fraction exp(−u/(1 − u·ep)) with respect to ep at ep = 0 is −u²·exp(−u). -/
theorem first_order_coefficient_of_hcl_fraction (u : ℝ) (hu : 0 < u) (hne : 1 - u * 0 ≠ 0) :
    deriv (fun ep ↦ exp ((-u) / (1 - u * ep))) 0 = (-u ^ 2) * exp (-u) := by
  have hder : HasDerivAt (fun ep ↦ exp ((-u) / (1 - u * ep))) _ 0 :=
    ((hasDerivAt_const _ (-u)).fun_div (((hasDerivAt_id' _).const_mul u).const_sub 1) (by positivity)).exp
  rw [hder.deriv]
  ring

/-- For positive lam and b, the scaled distance u = lam/(1 + lam/b) satisfies u/(1 − u/b) = lam, the local-equilibrium relation between distance and the drop in ln Q. -/
theorem scaled_distance_for_given_log_quotient_drop (lam b : ℝ) (hlam : 0 < lam) (hb : 0 < b) (hne : 1 - lam / (1 + lam / b) / b ≠ 0) :
    lam / (1 + lam / b) / (1 - lam / (1 + lam / b) / b) = lam := by
  grind

/-- For sL ≠ sl, the HCl fraction with finite wall transfer, (sL·exp(−z/sL) − sl·exp(−z/sl))/(sL − sl), has the negative z-derivative (exp(−z/sL) − exp(−z/sl))/(sL − sl). This is the deposition rate per unit length divided by the entering HCl flow. -/
theorem neg_deriv_hcl_fraction_with_wall_transfer (z sL sl : ℝ) (hz : 0 < z) (hsL : 0 < sL) (hsl : 0 < sl) (hne : sL - sl ≠ 0) :
    -deriv (fun z ↦ (sL * exp ((-z) / sL) - sl * exp ((-z) / sl)) / (sL - sl)) z = (exp ((-z) / sL) - exp ((-z) / sl)) / (sL - sl) := by
  have hder : HasDerivAt (fun z ↦ (sL * exp ((-z) / sL) - sl * exp ((-z) / sl)) / (sL - sl)) _ z :=
    ((((hasDerivAt_id' _).fun_neg.div_const sL).exp.const_mul sL).fun_sub (((hasDerivAt_id' _).fun_neg.div_const sl).exp.const_mul sl)).div_const (sL - sl)
  rw [hder.deriv]
  field_simp
  ring

/-- For sL ≠ sl, the HCl fraction (sL·exp(−z/sL) − sl·exp(−z/sl))/(sL − sl) satisfies the wall transfer equation at z > 0: its negative z-derivative equals its excess over the equilibrium fraction exp(−z/sL), divided by sl. -/
theorem hcl_fraction_satisfies_wall_transfer_equation (z sL sl : ℝ) (hz : 0 < z) (hsL : 0 < sL) (hsl : 0 < sl) (hne : sL - sl ≠ 0) :
    -deriv (fun z ↦ (sL * exp ((-z) / sL) - sl * exp ((-z) / sl)) / (sL - sl)) z = ((sL * exp ((-z) / sL) - sl * exp ((-z) / sl)) / (sL - sl) - exp ((-z) / sL)) / sl := by
  have hder : HasDerivAt (fun z ↦ (sL * exp ((-z) / sL) - sl * exp ((-z) / sl)) / (sL - sl)) _ z :=
    ((((hasDerivAt_id' _).fun_neg.div_const sL).exp.const_mul sL).fun_sub (((hasDerivAt_id' _).fun_neg.div_const sl).exp.const_mul sl)).div_const (sL - sl)
  rw [hder.deriv]
  field_simp
  ring

end AxialProfileOfAnAmmoniumChloride
